import Mathlib

/-!
# Growth of a silicon hillock by electromigration, and the uncertainty of the fitted product of effective charge number and diffusivity

A silicon column spans an oxide film at fixed voltage. Atoms drift in at the cathode, none leave at the anode, and the column widens uniformly. At constant temperature the drift velocity vel is constant; dens is the atomic density, d the column's length, s the time and A0 the cross-section at s = 0.

With Joule heating included, the durations of two runs at different ambient temperatures are used to fit ZD, the effective charge number (magnitude) times the diffusivity, with D following an Arrhenius law. Here p and b are the time averages of 1/(kΘ) over the first and second run, Θ being the column temperature, and x = 1/(kT) for the temperature T at which ZD is evaluated. If the durations have independent relative errors of equal standard uncertainty ε, the variance of ln(ZD) is, to first order, ε²[(p − x)² + (b − x)²]/(p − b)².
-/

open Real

namespace GrowthOfASiliconHillockBy

/-- If the cross-section of the column grows as A0·exp(vel·s/d), the number of atoms in the column rises at the rate dens·vel times the current cross-section. This is the rate at which drift brings atoms in. -/
theorem atom_number_growth_rate_eq_drift_influx (dens A0 vel d s : ℝ) (hdens : 0 < dens) (hA0 : 0 < A0) (hvel : 0 < vel) (hd : 0 < d)
    (hs : 0 < s) :
    deriv (fun s ↦ dens * A0 * exp (vel * s / d) * d) s = dens * vel * A0 * exp (vel * s / d) := by
  have hder : HasDerivAt (fun s ↦ dens * A0 * exp (vel * s / d) * d) _ s :=
    ((((hasDerivAt_id' _).const_mul vel).div_const d).exp.const_mul (dens * A0)).mul_const d
  rw [hder.deriv]
  field_simp

/-- The derivative with respect to x of (p − x)² + (b − x)², to which the variance of ln(ZD) is proportional, is four times the difference between x and the mean of p and b. -/
theorem deriv_variance_numerator_eq_four_mul_sub_mean (x p b : ℝ) (hx : 0 < x) (hp : 0 < p) (hb : 0 < b) :
    deriv (fun x ↦ (p - x) ^ 2 + (b - x) ^ 2) x = 4 * (x - (p + b) / 2) := by
  have hder : HasDerivAt (fun x ↦ (p - x) ^ 2 + (b - x) ^ 2) _ x :=
    (((hasDerivAt_id' _).const_sub p).fun_pow 2).fun_add (((hasDerivAt_id' _).const_sub b).fun_pow 2)
  rw [hder.deriv]
  ring

/-- When x is the mean of p and b, and p and b differ, the factor multiplying ε² in the variance of ln(ZD) is 1/2. -/
theorem variance_factor_at_mean_eq_half (p b : ℝ) (hp : 0 < p) (hb : 0 < b) (hne : (p - b) ^ 2 ≠ 0) :
    ((p - (p + b) / 2) ^ 2 + (b - (p + b) / 2) ^ 2) / (p - b) ^ 2 = 1 / 2 := by
  grind

end GrowthOfASiliconHillockBy
